import Mathlib

/-!
# Sidewall angle and shot noise in an absorbing threshold resist

A flat resist film of thickness tt absorbs light by the Beer–Lambert law with constant coefficient aa, without reflection, and switches where the absorbed energy per volume reaches the threshold ee. z is depth; x runs across the nominal edge (x = 0) from bright to dark. The entering dose D(x) has log-slope ss = −d ln D/dx. dd is the entering dose: local in the first theorem, otherwise at x = 0. The sidewall is the threshold contour; tn is the tangent of its acute angle with the substrate.

The number of photons of energy gg absorbed in a cell of volume vv is Poisson distributed. With the wall's foot held at x = 0, and ss and tn taken there, the foot position's standard deviation σ obeys, to first order, σ²·dd = gg·exp(aa·tt)/(ss²·vv·aa). This expression is taken as given.
-/

open Real

namespace SidewallAngleAndShotNoiseIn

/-- The energy absorbed per volume at depth z, which is minus the z-derivative of the remaining dose dd·exp(−aa·z), equals aa·dd·exp(−aa·z). -/
theorem absorbed_energy_density_beer_lambert (z aa dd : ℝ) (hz : 0 < z) (haa : 0 < aa) (hdd : 0 < dd) :
    -deriv (fun z ↦ dd * exp ((-aa) * z)) z = aa * dd * exp ((-aa) * z) := by
  have hder : HasDerivAt (fun z ↦ dd * exp ((-aa) * z)) _ z :=
    ((hasDerivAt_id' _).const_mul (-aa)).exp.const_mul dd
  rw [hder.deriv]
  ring

/-- With the wall in an exponential image given by x(z) = ln(aa·dd/ee)/ss − aa·z/ss, the edge positions at the top (z = 0) and at the bottom (z = tt) differ by aa·tt/ss. -/
theorem edge_shift_from_top_to_bottom (aa ss tt dd ee : ℝ) (haa : 0 < aa) (hss : 0 < ss) (htt : 0 < tt) (hdd : 0 < dd)
    (hee : 0 < ee) :
    log (aa * dd / ee) / ss - aa * 0 / ss - (log (aa * dd / ee) / ss - aa * tt / ss) = aa * tt / ss := by
  ring

/-- For the absorbed energy density aa·dd·exp(−ss·x − aa·z) of an exponential image, at positive x and z, the x-derivative divided by the nonzero z-derivative equals ss/aa. This ratio is the tangent of the acute angle between a contour of constant energy and the substrate. -/
theorem energy_gradient_ratio_eq_log_slope_div_absorption (x z aa ss dd : ℝ) (hx : 0 < x) (hz : 0 < z) (haa : 0 < aa) (hss : 0 < ss) (hdd : 0 < dd)
    (hne : deriv (fun z ↦ aa * dd * exp ((-ss) * x - aa * z)) z ≠ 0) :
    deriv (fun x ↦ aa * dd * exp ((-ss) * x - aa * z)) x / deriv (fun z ↦ aa * dd * exp ((-ss) * x - aa * z)) z = ss / aa := by
  have hder1 : HasDerivAt (fun x ↦ aa * dd * exp ((-ss) * x - aa * z)) _ x :=
    (((hasDerivAt_id' _).const_mul (-ss)).sub_const (aa * z)).exp.const_mul (aa * dd)
  have hder2 : HasDerivAt (fun z ↦ aa * dd * exp ((-ss) * x - aa * z)) _ z :=
    (((hasDerivAt_id' _).const_mul aa).const_sub ((-ss) * x)).exp.const_mul (aa * dd)
  rw [hder1.deriv, hder2.deriv]
  field_simp

/-- At fixed log-slope, thickness, cell volume and photon energy, the derivative of the logarithm of the noise–dose product gg·exp(aa·tt)/(ss²·vv·aa) with respect to the absorption coefficient aa is tt − 1/aa. -/
theorem log_derivative_of_noise_dose_product (aa ss tt vv gg : ℝ) (haa : 0 < aa) (hss : 0 < ss) (htt : 0 < tt) (hvv : 0 < vv)
    (hgg : 0 < gg) :
    deriv (fun aa ↦ log (gg * exp (aa * tt) / (ss ^ 2 * vv * aa))) aa = tt - 1 / aa := by
  have hder : HasDerivAt (fun aa ↦ log (gg * exp (aa * tt) / (ss ^ 2 * vv * aa))) _ aa :=
    ((((hasDerivAt_id' _).mul_const tt).exp.const_mul gg).fun_div ((hasDerivAt_id' _).const_mul (ss ^ 2 * vv)) (by positivity)).log (by positivity)
  rw [hder.deriv]
  field_simp

/-- With the absorption coefficient set to aa = ss/tn, the noise–dose product σ²·dd multiplied by vv·ss³ equals gg·tn·exp(ss·tt/tn). -/
theorem noise_dose_product_in_terms_of_sidewall_angle (ss tt vv gg tn : ℝ) (hss : 0 < ss) (htt : 0 < tt) (hvv : 0 < vv) (hgg : 0 < gg)
    (htn : 0 < tn) :
    gg * exp (ss / tn * tt) / (ss ^ 2 * vv * (ss / tn)) * vv * ss ^ 3 = gg * tn * exp (ss * tt / tn) := by
  field_simp

end SidewallAngleAndShotNoiseIn
